import Mathlib

/-!
# Preferential Erosion of Silicon-Doped Hafnium Oxide Beyond the Dilute Limit

An ion beam erodes silicon-doped hafnium oxide through a fully mixed surface layer of constant thickness and cation density. The layer starts with the bulk composition and is fed by bulk material, without diffusion from below or return of emitted atoms. A silicon atom in the layer is s times as likely to be removed as a hafnium atom.

b is the silicon fraction of the cations in the bulk, and u is the eroded depth divided by the layer thickness. For small b, the silicon fraction of the cations is b·(g0 + b·g1 + …) in the layer and b·(D + b·h1 + …) in the emitted material. B is the last factor in h1 = (s − 1)/s · exp(−s·u) · B.
-/

open Real

namespace PreferentialErosionOfSiliconDopedHafnium

/-- The dilute layer composition g0 satisfies the silicon balance dg0/du = 1 − s·g0. -/
theorem dilute_layer_composition_satisfies_balance (s u D g0 : ℝ) (hs : 0 < s) (hu : 0 < u) (eD : D = 1 + (s - 1) * exp ((-s) * u))
    (eg0 : g0 = D / s) :
    deriv (fun u ↦ (1 + (s - 1) * exp ((-s) * u)) / s) u = 1 - s * g0 := by
  subst eg0 eD
  have hder : HasDerivAt (fun u ↦ (1 + (s - 1) * exp ((-s) * u)) / s) _ u :=
    ((((hasDerivAt_id' _).const_mul (-s)).exp.const_mul (s - 1)).const_add 1).div_const s
  rw [hder.deriv]
  field_simp
  ring

/-- The first correction g1 to the layer composition satisfies the next order of the silicon balance, dg1/du = −s·g1 + s·(s − 1)·g0². -/
theorem first_layer_correction_satisfies_balance (s u D g0 g1 : ℝ) (hs : 0 < s) (hu : 0 < u) (eD : D = 1 + (s - 1) * exp ((-s) * u))
    (eg0 : g0 = D / s)
    (eg1 : g1 = (s - 1) / s ^ 2 * (1 - exp ((-s) * u) + 2 * (s - 1) * s * u * exp ((-s) * u) + (s - 1) ^ 2 * exp ((-s) * u) * (1 - exp ((-s) * u)))) :
    deriv (fun u ↦ (s - 1) / s ^ 2 * (1 - exp ((-s) * u) + 2 * (s - 1) * s * u * exp ((-s) * u) + (s - 1) ^ 2 * exp ((-s) * u) * (1 - exp ((-s) * u)))) u = (-s) * g1 + s * (s - 1) * g0 ^ 2 := by
  subst eg1 eg0 eD
  have hder : HasDerivAt (fun u ↦ (s - 1) / s ^ 2 * (1 - exp ((-s) * u) + 2 * (s - 1) * s * u * exp ((-s) * u) + (s - 1) ^ 2 * exp ((-s) * u) * (1 - exp ((-s) * u)))) _ u :=
    (((((hasDerivAt_id' _).const_mul (-s)).exp.const_sub 1).fun_add (((hasDerivAt_id' _).const_mul (2 * (s - 1) * s)).fun_mul ((hasDerivAt_id' _).const_mul (-s)).exp)).fun_add ((((hasDerivAt_id' _).const_mul (-s)).exp.const_mul ((s - 1) ^ 2)).fun_mul (((hasDerivAt_id' _).const_mul (-s)).exp.const_sub 1))).const_mul ((s - 1) / s ^ 2)
  rw [hder.deriv]
  ring

/-- The first correction g1 to the layer composition is zero at the start of erosion, u = 0. -/
theorem first_layer_correction_zero_at_start (s : ℝ) (hs : 0 < s) :
    (s - 1) / s ^ 2 * (1 - exp ((-s) * 0) + 2 * (s - 1) * s * 0 * exp ((-s) * 0) + (s - 1) ^ 2 * exp ((-s) * 0) * (1 - exp ((-s) * 0))) = 0 := by
  norm_num

/-- The first correction h1 to the emitted silicon fraction is the sum of s·g1, from the changed layer composition, and −s·(s − 1)·g0², from the changed emission law. -/
theorem emission_correction_eq_layer_and_emission_law_terms (s u D g0 g1 B h1 : ℝ) (hs : 0 < s) (hu : 0 < u) (eD : D = 1 + (s - 1) * exp ((-s) * u))
    (eg0 : g0 = D / s)
    (eg1 : g1 = (s - 1) / s ^ 2 * (1 - exp ((-s) * u) + 2 * (s - 1) * s * u * exp ((-s) * u) + (s - 1) ^ 2 * exp ((-s) * u) * (1 - exp ((-s) * u))))
    (eB : B = (s - 1) ^ 2 - 2 * (s - 1) - 1 + 2 * (s - 1) * s * u - 2 * (s - 1) ^ 2 * exp ((-s) * u))
    (eh1 : h1 = (s - 1) / s * exp ((-s) * u) * B) :
    h1 = s * g1 - s * (s - 1) * g0 ^ 2 := by
  subst eh1 eB eg1 eg0 eD
  field_simp
  ring

/-- The factor B in the emission correction changes with the scaled depth u at the rate 2·(s − 1)·s·D. -/
theorem deriv_emission_correction_factor (s u D : ℝ) (hs : 0 < s) (hu : 0 < u) (eD : D = 1 + (s - 1) * exp ((-s) * u)) :
    deriv (fun u ↦ (s - 1) ^ 2 - 2 * (s - 1) - 1 + 2 * (s - 1) * s * u - 2 * (s - 1) ^ 2 * exp ((-s) * u)) u = 2 * (s - 1) * s * D := by
  subst eD
  have hder : HasDerivAt (fun u ↦ (s - 1) ^ 2 - 2 * (s - 1) - 1 + 2 * (s - 1) * s * u - 2 * (s - 1) ^ 2 * exp ((-s) * u)) _ u :=
    (((hasDerivAt_id' _).const_mul (2 * (s - 1) * s)).const_add ((s - 1) ^ 2 - 2 * (s - 1) - 1)).fun_sub (((hasDerivAt_id' _).const_mul (-s)).exp.const_mul (2 * (s - 1) ^ 2))
  rw [hder.deriv]
  ring

/-- The rate per unit of u at which the layer finally approaches its steady composition, (s − (s − 1)·b)²/s, has the slope −2·(s − 1) in b at b = 0. -/
theorem final_approach_rate_slope_at_zero_doping (s : ℝ) (hs : 0 < s) :
    deriv (fun b ↦ (s - (s - 1) * b) ^ 2 / s) 0 = (-2) * (s - 1) := by
  have hder : HasDerivAt (fun b ↦ (s - (s - 1) * b) ^ 2 / s) _ 0 :=
    ((((hasDerivAt_id' _).const_mul (s - 1)).const_sub s).fun_pow 2).div_const s
  rw [hder.deriv]
  field_simp
  ring

/-- The bulk silicon fraction b exceeds the steady silicon fraction of the layer, b/(s − (s − 1)·b), by (s − 1)·b·(1 − b)/(s − (s − 1)·b). -/
theorem bulk_minus_steady_layer_fraction (s b : ℝ) (hs : 0 < s) (hb : 0 < b) (hne : s - (s - 1) * b ≠ 0) :
    b - b / (s - (s - 1) * b) = (s - 1) * b * (1 - b) / (s - (s - 1) * b) := by
  grind

/-- The silicon emitted in excess of the bulk fraction over the whole transient, divided by its dilute value, is (1 − b)·s/(s − (s − 1)·b). This ratio has the slope −1/s in b at b = 0. -/
theorem relative_silicon_surplus_slope_at_zero_doping (s : ℝ) (hs : 0 < s) (hne : s - (s - 1) * 0 ≠ 0) :
    deriv (fun b ↦ (1 - b) * s / (s - (s - 1) * b)) 0 = (-1) / s := by
  have hder : HasDerivAt (fun b ↦ (1 - b) * s / (s - (s - 1) * b)) _ 0 :=
    (((hasDerivAt_id' _).const_sub 1).mul_const s).fun_div (((hasDerivAt_id' _).const_mul (s - 1)).const_sub s) (by positivity)
  rw [hder.deriv]
  field_simp
  ring

end PreferentialErosionOfSiliconDopedHafnium
